import Mathlib

/-!
# Hahn echo of a donor spin under random telegraph noise

A donor spin in silicon, initially along +x, sits next to a trap whose state ξ = ±1 shifts its angular precession frequency by vξ, with v > 0. The trap is a Markov process with equally likely initial states and switches at rate g in each direction. Nothing else disturbs the spin except an instantaneous π pulse about x halfway through the echo sequence.

Before the pulse, at time u and accumulated phase φ, Su is the coherence ⟨cos φ⟩ and Du is the correlation ⟨ξ sin φ⟩, averaged over trap histories. Their closed forms are taken as hypotheses. Here m = √(g² − v²) > 0, so g > v, and gofm is g written as √(m² + v²).

For any g > 0, the coherence time, the area under the echo signal against total sequence length, is taken as given: 1/g + 2g/v².
-/

open Real

namespace HahnEchoOfADonorSpin

/-- For positive v, m and u, with g = √(m² + v²), the correlation Du = exp(−gu) v sinh(mu)/m has derivative v·Su − 2g·Du with respect to u, where Su = exp(−gu)[cosh(mu) + g sinh(mu)/m]. -/
theorem phase_trap_correlation_satisfies_rate_equation (v u m gofm Du Su : ℝ) (hv : 0 < v) (hu : 0 < u) (hm : 0 < m)
    (egofm : gofm = √(m ^ 2 + v ^ 2)) (eDu : Du = exp ((-gofm) * u) * v * sinh (m * u) / m)
    (eSu : Su = exp ((-gofm) * u) * (cosh (m * u) + gofm * sinh (m * u) / m)) :
    deriv (fun u ↦ exp ((-√(m ^ 2 + v ^ 2)) * u) * v * sinh (m * u) / m) u = v * Su - 2 * gofm * Du := by
  subst eSu eDu egofm
  have hder : HasDerivAt (fun u ↦ exp ((-√(m ^ 2 + v ^ 2)) * u) * v * sinh (m * u) / m) _ u :=
    ((((hasDerivAt_id' _).const_mul (-√(m ^ 2 + v ^ 2))).exp.mul_const v).fun_mul ((hasDerivAt_id' _).const_mul m).sinh).div_const m
  rw [hder.deriv]
  field_simp
  ring

/-- At the switching rate g = v/√2, with v > 0, the coherence time 1/g + 2g/v² equals 2√2/v. -/
theorem coherence_time_at_rate_v_over_sqrt_two (v : ℝ) (hv : 0 < v) :
    1 / (v / √2) + 2 * (v / √2) / v ^ 2 = 2 * √2 / v := by
  field_simp
  rw [Real.sq_sqrt (by positivity)]
  ring

end HahnEchoOfADonorSpin
